import Mathlib

/-!
# Two steps toward the dipolar spectral density of spins hopping on a lattice

Identical spin-1/2 nuclei hop independently between neighbouring sites of a chain, square net or simple cubic lattice, with mean residence time τ, and relax through their dipolar coupling. The spectral density J(ω) is a sum of Lorentzians over modes of wave vector k and decay rate ε/τ, with 0 ≤ ε ≤ 4.

On the cubic lattice, the weight of long-wavelength modes involves a radial integral over j₂(y)/y. Here y is the wave number times the spin separation, and j₁(y) = (sin y − y cos y)/y² and j₂(y) = (3/y³ − 1/y) sin y − 3 cos y/y² are spherical Bessel functions.

The symbol xx is ωτ, with ω the angular frequency. At fixed ω, the slope ∂ln J/∂ln τ is a weighted mean of (ε² − xx²)/(ε² + xx²), whose value at ε = 4 bounds it from above.
-/

open Real

namespace TwoStepsTowardTheDipolarSpectral

/-- For y > 0, the derivative of j₁(y)/y with respect to y equals −j₂(y)/y, with both spherical Bessel functions written out in sines and cosines. -/
theorem deriv_j1_div_y_eq_neg_j2_div_y (y : ℝ) (hy : 0 < y) :
    deriv (fun y ↦ (sin y - y * cos y) / y ^ 3) y = (-((3 / y ^ 3 - 1 / y) * sin y - 3 * cos y / y ^ 2)) / y := by
  have hder : HasDerivAt (fun y ↦ (sin y - y * cos y) / y ^ 3) _ y :=
    ((hasDerivAt_id' _).sin.fun_sub ((hasDerivAt_id' _).fun_mul (hasDerivAt_id' _).cos)).fun_div ((hasDerivAt_id' _).fun_pow 3) (by positivity)
  rw [hder.deriv]
  field_simp
  ring

/-- For xx = ωτ > 0, the fraction (ε² − xx²)/(ε² + xx²) at the largest reduced decay rate, ε = 4, equals −1 + 32/(xx² + 16). -/
theorem slope_fraction_at_fastest_mode (xx : ℝ) (hxx : 0 < xx) :
    (16 - xx ^ 2) / (16 + xx ^ 2) = (-1) + 32 / (xx ^ 2 + 16) := by
  field_simp
  ring

end TwoStepsTowardTheDipolarSpectral
